import Mathlib

/-!
# Core polarisation in a two-state model: level weight and fold series

In a sodium-like model, a valence electron polarises its core. The model state (3s orbital, ground-state core) has static shift u and coupling g to one excited state at gap Δ = Om+dl, where Om and dl are the core and valence excitation energies. Here g² = Us·Om, with Us the static polarisation binding energy; lam = g²/Δ² and x = u/Δ. The level shift y, in units of Δ, obeys y = t[x−lam/(1−y)]; expanding in the counting factor t (physically 1) gives the fold series. For u = 0, y0 is the lower level's shift, Z0 the model state's weight in it, and −lam/(1−y0)² the self-energy's energy derivative Q′(E) there. The symbol v denotes √(lam−x) or √(Us−dl), as stated. With 3s radial density ∝ r⁶exp(−2r/a), z = r/a, and kap is the softening radius of the electron's field divided by a.
-/

open Real

namespace CorePolarisationInATwoState

/-- For lam > 0 and the level shift y0 = (1 − √(1 + 4·lam))/2, the weight 1/(1 − Q′(E)) = 1/(1 + lam/(1 − y0)²) of the model state equals Z0 = (1 + 1/√(1 + 4·lam))/2. -/
theorem model_state_weight_closed_form (lam Z0 y0 : ℝ) (hlam : 0 < lam) (hne : 1 + lam / (1 - y0) ^ 2 ≠ 0)
    (hne1 : (1 - y0) ^ 2 ≠ 0) (eZ0 : Z0 = (1 + 1 / √(1 + 4 * lam)) / 2)
    (ey0 : y0 = (1 - √(1 + 4 * lam)) / 2) :
    1 / (1 + lam / (1 - y0) ^ 2) = Z0 := by
  subst ey0 eZ0
  grind

/-- For lam > 0 and the level shift y0 = (1 − √(1 + 4·lam))/2, the slope −lam/(1 − y0)² of the self-energy equals y0/(1 − y0). -/
theorem self_energy_slope_at_lower_level (lam y0 : ℝ) (hlam : 0 < lam) (hne : (1 - y0) ^ 2 ≠ 0) (hne1 : 1 - y0 ≠ 0)
    (ey0 : y0 = (1 - √(1 + 4 * lam)) / 2) :
    (-lam) / (1 - y0) ^ 2 = y0 / (1 - y0) := by
  subst ey0
  grind

/-- For positive lam, t and v, and the static shift x = lam − v², the radicand (1 − t·x)² + 4·t·lam in the solution for y factors as (1 + t(√lam + v)²)(1 + t(√lam − v)²). -/
theorem fold_radicand_factorisation (lam t v : ℝ) (hlam : 0 < lam) (ht : 0 < t) (hv : 0 < v) :
    (1 - t * (lam - v ^ 2)) ^ 2 + 4 * t * lam = (1 + t * (√lam + v) ^ 2) * (1 + t * (√lam - v) ^ 2) := by
  grind

/-- At fixed positive Us and dl, the derivative of the fold parameter lam = Us·Om/(Om + dl)² with respect to the core excitation energy Om vanishes at Om = dl. -/
theorem fold_parameter_stationary_at_equal_excitation_energies (dl Us : ℝ) (hdl : 0 < dl) (hUs : 0 < Us) :
    deriv (fun Om ↦ Us * Om / (Om + dl) ^ 2) dl = 0 := by
  have hder : HasDerivAt (fun Om ↦ Us * Om / (Om + dl) ^ 2) _ dl :=
    ((hasDerivAt_id' _).const_mul Us).fun_div (((hasDerivAt_id' _).add_const dl).fun_pow 2) (by positivity)
  rw [hder.deriv]
  ring

/-- For positive Us and v, and the valence excitation energy dl = Us − v², the fold parameter Us·Om/(Om + dl)² equals 1/4 at the core excitation energy Om = (√Us + v)². -/
theorem fold_parameter_eq_quarter_at_upper_threshold (v Us : ℝ) (hv : 0 < v) (hUs : 0 < Us) (hne : ((√Us + v) ^ 2 + (Us - v ^ 2)) ^ 2 ≠ 0) :
    Us * (√Us + v) ^ 2 / ((√Us + v) ^ 2 + (Us - v ^ 2)) ^ 2 = 1 / 4 := by
  grind

/-- For positive z and kap, the rational factor z⁸/(z² + kap²)³ in the radial integral for Us equals z² − 3·kap² plus the remainder kap⁴(6z⁴ + 8·kap²·z² + 3·kap⁴)/(z² + kap²)³. -/
theorem softened_field_integrand_decomposition (z kap : ℝ) (hz : 0 < z) (hkap : 0 < kap) :
    z ^ 8 / (z ^ 2 + kap ^ 2) ^ 3 = z ^ 2 - 3 * kap ^ 2 + kap ^ 4 * (6 * z ^ 4 + 8 * kap ^ 2 * z ^ 2 + 3 * kap ^ 4) / (z ^ 2 + kap ^ 2) ^ 3 := by
  field_simp
  ring

end CorePolarisationInATwoState
